import Mathlib

/-!
# Compressibility factors of hard rods: Tonks gas and single-occupancy cells

Identical classical hard rods of length σ lie on a line at number density ρ and temperature T, in the limit of infinitely many rods. In both theorems x is the packing fraction ρσ, physically between 0 and 1, and log is the natural logarithm. The compressibility factor ζ = p/(ρk_BT), with p the pressure, equals 1 + x·df/dx, where f is the free energy per rod in excess of that of point particles, in units of k_BT.

Two results are taken as premises. The unconstrained rods (Tonks gas) have f = −log(1 − x); their compressibility factor is called ζ_G. In the single-occupancy system, each cell of length 1/ρ holds exactly one rod centre and neighbouring rods can still collide; for x ≤ 1/2 its compressibility factor is ζ_SO = 1/√(1 − 2x²).
-/

open Real

namespace CompressibilityFactorsOfHardRodsTonks

/-- For x > 0 and x ≠ 1, the expression 1 + x·df/dx with the Tonks excess free energy f = −log(1 − x) equals 1/(1 − x). For x < 1 this is the compressibility factor ζ_G. -/
theorem tonks_compressibility_factor_from_excess_free_energy (x : ℝ) (hx : 0 < x) (hne : 1 - x ≠ 0) :
    1 + x * deriv (fun x ↦ -log (1 - x)) x = 1 / (1 - x) := by
  have hder : HasDerivAt (fun x ↦ -log (1 - x)) _ x :=
    (((hasDerivAt_id' _).const_sub 1).log hne).fun_neg
  rw [hder.deriv]
  field_simp
  ring

/-- For x > 0, the difference (1 − 2x²) − (1 − x)² equals x(2 − 3x). For x ≤ 1/2 this difference is 1/ζ_SO² − 1/ζ_G². -/
theorem inverse_square_compressibility_difference_factorization (x : ℝ) (hx : 0 < x) :
    1 - 2 * x ^ 2 - (1 - x) ^ 2 = x * (2 - 3 * x) := by
  ring

end CompressibilityFactorsOfHardRodsTonks
